import Mathlib

/-!
# Akhiezer damping: phonon occupations, Grüneisen variance and quality factor

A small, slow strain of angular frequency ω shifts thermal phonon frequencies. Energy-conserving collisions restore local equilibrium with one relaxation time τ; heat flow is neglected. The resulting modulus is M′ + iM″ = M∞ − Δ/(1 + iωτ), where Δ is heat capacity per volume times temperature times the heat-capacity-weighted variance of the Grüneisen parameters.

Symbols: t is temperature and ep is strain. For a mode of unstrained angular frequency ωᵢ, y = ħωᵢ/k_B, q is its occupation number and b its Grüneisen parameter, so its strained frequency is ωᵢ(1 − b·ep) to first order. For two phonon groups, c1, c2 are heat capacities per volume, b1, b2 Grüneisen parameters, and bm their heat-capacity-weighted mean. Finally, ms is the zero-frequency modulus M∞ − Δ, ds is Δ, and p = ωτ.
-/

open Real

namespace AkhiezerDampingPhononOccupationsGrNeisen

/-- For a mode with positive Grüneisen parameter b, the derivative of the Bose occupation with respect to strain, at zero strain, equals b·t times its derivative with respect to temperature. -/
theorem occupation_strain_derivative_eq_gruneisen_mul_temperature_derivative (y b t : ℝ) (hy : 0 < y) (hb : 0 < b) (ht : 0 < t)
    (hne : exp (y * (1 - b * 0) / t) - 1 ≠ 0) (hne1 : exp (y / t) - 1 ≠ 0) :
    deriv (fun ep ↦ 1 / (exp (y * (1 - b * ep) / t) - 1)) 0 = b * t * deriv (fun t ↦ 1 / (exp (y / t) - 1)) t := by
  have hder1 : HasDerivAt (fun ep ↦ 1 / (exp (y * (1 - b * ep) / t) - 1)) _ 0 :=
    (hasDerivAt_const _ 1).fun_div ((((((hasDerivAt_id' _).const_mul b).const_sub 1).const_mul y).div_const t).exp.sub_const 1) (by positivity)
  have hder2 : HasDerivAt (fun t ↦ 1 / (exp (y / t) - 1)) _ t :=
    (hasDerivAt_const _ 1).fun_div (((hasDerivAt_const _ y).fun_div (hasDerivAt_id' _) (by positivity)).exp.sub_const 1) hne1
  rw [hder1.deriv, hder2.deriv]
  grind

/-- For two phonon groups with positive Grüneisen parameters, the heat-capacity-weighted sum of the squared parameters, minus the weighted sum of their squared deviations from the mean bm, equals the total heat capacity times bm². -/
theorem two_group_weighted_squares_minus_squared_deviations (c1 c2 b1 b2 bm : ℝ) (hc1 : 0 < c1) (hc2 : 0 < c2) (hb1 : 0 < b1) (hb2 : 0 < b2)
    (ebm : bm = (c1 * b1 + c2 * b2) / (c1 + c2)) :
    c1 * b1 ^ 2 + c2 * b2 ^ 2 - c1 * (b1 - bm) ^ 2 - c2 * (b2 - bm) ^ 2 = (c1 + c2) * bm ^ 2 := by
  subst ebm
  field_simp
  ring

/-- The ratio of the storage modulus M′ = ms + ds·p²/(1 + p²) to the loss modulus M″ = ds·p/(1 + p²), which is the quality factor, equals (ms + (ms + ds)·p²)/(ds·p). -/
theorem quality_factor_from_storage_and_loss_moduli (ms ds p : ℝ) (hms : 0 < ms) (hds : 0 < ds) (hp : 0 < p) :
    (ms + ds * p ^ 2 / (1 + p ^ 2)) / (ds * p / (1 + p ^ 2)) = (ms + (ms + ds) * p ^ 2) / (ds * p) := by
  field_simp
  ring

/-- For two phonon groups with positive Grüneisen parameters, the heat-capacity-weighted variance of the parameters equals the product of the two heat-capacity fractions times (b1 − b2)². -/
theorem two_group_gruneisen_variance (c1 c2 b1 b2 bm : ℝ) (hc1 : 0 < c1) (hc2 : 0 < c2) (hb1 : 0 < b1) (hb2 : 0 < b2)
    (ebm : bm = (c1 * b1 + c2 * b2) / (c1 + c2)) :
    (c1 * (b1 - bm) ^ 2 + c2 * (b2 - bm) ^ 2) / (c1 + c2) = c1 * c2 * (b1 - b2) ^ 2 / (c1 + c2) ^ 2 := by
  subst ebm
  field_simp
  ring

/-- The logarithm ln((1 + q)/q), which appears in the rate of change of a mode's entropy, has derivative −1/(q(1 + q)) with respect to the occupation q > 0. -/
theorem entropy_logarithm_occupation_derivative (q : ℝ) (hq : 0 < q) :
    deriv (fun q ↦ log ((1 + q) / q)) q = (-1) / (q * (1 + q)) := by
  have hder : HasDerivAt (fun q ↦ log ((1 + q) / q)) _ q :=
    (((hasDerivAt_id' _).const_add 1).fun_div (hasDerivAt_id' _) (by positivity)).log (by positivity)
  rw [hder.deriv]
  field_simp
  ring

/-- The heat capacity of one mode in units of k_B, given by y times the temperature derivative of its Bose occupation, equals (y/t)²·exp(y/t)/(exp(y/t) − 1)². -/
theorem mode_heat_capacity_from_bose_occupation (y t : ℝ) (hy : 0 < y) (ht : 0 < t) (hne : exp (y / t) - 1 ≠ 0)
    (hne1 : (exp (y / t) - 1) ^ 2 ≠ 0) :
    y * deriv (fun t ↦ 1 / (exp (y / t) - 1)) t = (y / t) ^ 2 * exp (y / t) / (exp (y / t) - 1) ^ 2 := by
  have hder : HasDerivAt (fun t ↦ 1 / (exp (y / t) - 1)) _ t :=
    (hasDerivAt_const _ 1).fun_div (((hasDerivAt_const _ y).fun_div (hasDerivAt_id' _) (by positivity)).exp.sub_const 1) hne
  rw [hder.deriv]
  ring

end AkhiezerDampingPhononOccupationsGrNeisen
